import Mathlib

/-!
# Trial model for the polaron energy bound

In a variational treatment of an electron in a polar crystal, a fictitious particle tied to the electron by a harmonic spring replaces the phonons. Units are the phonon energy ħω, the phonon frequency ω and the electron's band mass. The particle has mass Mf = v²/w² − 1, also written M, and the spring constant is kap = v² − w². Here w is the particle's angular frequency with the electron held fixed, and v is that of the relative motion when both move; as a function of M and w, the latter is vM = w√(1 + M). EF is the ground-state energy of the pair in three dimensions, at zero total momentum, minus 3w/2. Eliminating the particle from the imaginary-time path integral leaves a trial action for the electron alone, with a retarded quadratic self-interaction. The angular frequency of a component of the electron's path is u.
-/

open Real

namespace TrialModelForThePolaronEnergy

/-- The kernel u² + kap − kap²/(Mf u² + kap), which multiplies half the squared amplitude of a path component in the trial action, equals u²(u² + v²)/(u² + w²). -/
theorem trial_action_kernel_eq (v w u Mf kap : ℝ) (hv : 0 < v) (hw : 0 < w) (hu : 0 < u) (hne : Mf * u ^ 2 + kap ≠ 0)
    (eMf : Mf = v ^ 2 / w ^ 2 - 1) (ekap : kap = v ^ 2 - w ^ 2) :
    u ^ 2 + kap - kap ^ 2 / (Mf * u ^ 2 + kap) = u ^ 2 * (u ^ 2 + v ^ 2) / (u ^ 2 + w ^ 2) := by
  subst ekap eMf
  field_simp
  ring

/-- The trial energy 3(v − w)/2, minus the average 3(v² − w²)/(4v) of the electron's retarded quadratic self-interaction per unit imaginary time, equals 3(v − w)²/(4v). -/
theorem trial_energy_sub_mean_retarded_interaction (v w : ℝ) (hv : 0 < v) (hw : 0 < w) :
    3 * (v - w) / 2 - 3 * (v ^ 2 - w ^ 2) / (4 * v) = 3 * (v - w) ^ 2 / (4 * v) := by
  field_simp
  ring

/-- The energy EF, minus M times its derivative with respect to M at fixed w, equals 3(vM − w)²/(4vM). -/
theorem trial_energy_sub_mass_mul_deriv (w M EF vM : ℝ) (hw : 0 < w) (hM : 0 < M) (eEF : EF = 3 * w * (√(1 + M) - 1) / 2)
    (evM : vM = w * √(1 + M)) :
    EF - M * deriv (fun M ↦ 3 * w * (√(1 + M) - 1) / 2) M = 3 * (vM - w) ^ 2 / (4 * vM) := by
  subst evM eEF
  have hder : HasDerivAt (fun M ↦ 3 * w * (√(1 + M) - 1) / 2) _ M :=
    (((((hasDerivAt_id' _).const_add 1).sqrt (by positivity)).sub_const 1).const_mul (3 * w)).div_const 2
  rw [hder.deriv]
  grind

end TrialModelForThePolaronEnergy
